import Mathlib

/-!
# Built-in field of a polytypic superlattice

Two polytypes alternate along the stacking axis z as planar wells and barriers, with thicknesses Lw, Lb, absolute static permittivities ew, eb (all positive) and spontaneous polarisations Pw, Pb. In each layer, displacement equals permittivity times field plus spontaneous polarisation, all signed along +z. There is no free charge, so the displacement Dz is uniform, and the field averages to zero over a period. With Den = ew·Lb + eb·Lw, the well and barrier fields are Fw = (Pb − Pw)·Lb/Den and Fb = −(Pb − Pw)·Lw/Den; the theorems take these expressions as given. Uw is the potential drop across a well along +z, and Pb − Pw is the bound sheet charge at its lower face. P0 is a constant added to both polarisations. frac is the fraction of the isolated-well field (Pb − Pw)/ew that a well retains.
-/

open Real

namespace BuiltInFieldOfAPolytypic

/-- With the well field Fw, the displacement ew·Fw + Pw in a well equals the weighted mean of the polarisations Dz = (ew·Lb·Pb + eb·Lw·Pw)/Den. -/
theorem displacement_in_well (Lw Lb ew eb Pw Pb Den Dz Fw : ℝ) (hLw : 0 < Lw) (hLb : 0 < Lb) (hew : 0 < ew)
    (heb : 0 < eb) (eDen : Den = ew * Lb + eb * Lw)
    (eDz : Dz = (ew * Lb * Pb + eb * Lw * Pw) / Den) (eFw : Fw = (Pb - Pw) * Lb / Den) :
    ew * Fw + Pw = Dz := by
  subst eFw eDz eDen
  field_simp
  ring

/-- With the barrier field Fb, the displacement eb·Fb + Pb in a barrier equals the same weighted mean Dz = (ew·Lb·Pb + eb·Lw·Pw)/Den. -/
theorem displacement_in_barrier (Lw Lb ew eb Pw Pb Den Dz Fb : ℝ) (hLw : 0 < Lw) (hLb : 0 < Lb) (hew : 0 < ew)
    (heb : 0 < eb) (eDen : Den = ew * Lb + eb * Lw)
    (eDz : Dz = (ew * Lb * Pb + eb * Lw * Pw) / Den) (eFb : Fb = (-(Pb - Pw)) * Lw / Den) :
    eb * Fb + Pb = Dz := by
  subst eFb eDz eDen
  field_simp
  ring

/-- Adding the same constant P0 to both spontaneous polarisations shifts the displacement Dz by P0. -/
theorem displacement_shifts_with_polarisation_reference (Lw Lb ew eb Pw Pb P0 Den Dz : ℝ) (hLw : 0 < Lw) (hLb : 0 < Lb) (hew : 0 < ew)
    (heb : 0 < eb) (eDen : Den = ew * Lb + eb * Lw)
    (eDz : Dz = (ew * Lb * Pb + eb * Lw * Pw) / Den) :
    (ew * Lb * (Pb + P0) + eb * Lw * (Pw + P0)) / Den = Dz + P0 := by
  subst eDz eDen
  field_simp
  ring

/-- For the potential drop Uw = (Pb − Pw)/(ew/Lw + eb/Lb), the fluxes of permittivity times field per unit area that leave an interface, ew·Uw/Lw into the well and eb·Uw/Lb into the barrier, add up to the sheet charge Pb − Pw. -/
theorem fluxes_sum_to_sheet_charge (Lw Lb ew eb Pw Pb Uw : ℝ) (hLw : 0 < Lw) (hLb : 0 < Lb) (hew : 0 < ew) (heb : 0 < eb)
    (eUw : Uw = (Pb - Pw) / (ew / Lw + eb / Lb)) :
    ew * Uw / Lw + eb * Uw / Lb = Pb - Pw := by
  subst eUw
  field_simp

/-- The well field Fw equals the isolated-well field (Pb − Pw)/ew divided by 1 + eb·Lw/(ew·Lb). -/
theorem well_field_in_terms_of_isolated_well_field (Lw Lb ew eb Pw Pb Den Fw : ℝ) (hLw : 0 < Lw) (hLb : 0 < Lb) (hew : 0 < ew)
    (heb : 0 < eb) (eDen : Den = ew * Lb + eb * Lw) (eFw : Fw = (Pb - Pw) * Lb / Den) :
    Fw = (Pb - Pw) / ew / (1 + eb * Lw / (ew * Lb)) := by
  subst eFw eDen
  field_simp

/-- At the barrier thickness (eb/ew)·Lw·frac/(1 − frac), with frac positive and the denominators nonzero, the expression for the well field equals frac times the isolated-well field (Pb − Pw)/ew. -/
theorem well_field_fraction_at_barrier_thickness (Lw ew eb Pw Pb frac : ℝ) (hLw : 0 < Lw) (hew : 0 < ew) (heb : 0 < eb) (hfrac : 0 < frac)
    (hne : ew * (eb / ew * Lw * frac / (1 - frac)) + eb * Lw ≠ 0) (hne1 : 1 - frac ≠ 0) :
    (Pb - Pw) * (eb / ew * Lw * frac / (1 - frac)) / (ew * (eb / ew * Lw * frac / (1 - frac)) + eb * Lw) = frac * (Pb - Pw) / ew := by
  field_simp
  ring

/-- When both layers have the permittivity ew, the well field equals (Pb − Pw)/ew times 1 − Lw/(Lw + Lb), where Lw/(Lw + Lb) is the fraction of the period occupied by the well. -/
theorem well_field_for_equal_permittivities (Lw Lb ew Pw Pb : ℝ) (hLw : 0 < Lw) (hLb : 0 < Lb) (hew : 0 < ew) :
    (Pb - Pw) * Lb / (ew * Lb + ew * Lw) = (Pb - Pw) / ew * (1 - Lw / (Lw + Lb)) := by
  field_simp
  ring

end BuiltInFieldOfAPolytypic
